import Mathlib

/-!
# Poisson's equation for an exponential trial density at a jellium surface

Jellium consists of electrons in a rigid positive background, here of uniform density nb for x < 0 and zero for x > 0, where x is the coordinate normal to the surface. In Hartree atomic units, the electrostatic potential energy φ of an electron obeys Poisson's equation φ″ = −4π(n − n₊), with n the electron density, n₊ the background density and primes denoting d/dx.

Consider an exponential trial profile with decay lengths l1 inside and l2 outside. Inside, dnin = −nb·q·exp(x/l1)/l1 is the deviation n − nb. Outside, nout = nb·q·exp(−x/l2)/l2 is the electron density itself. The parameter q is a length such that nb·q is the number of electrons per unit area displaced across the edge. The quantities nb, q, l1 and l2 are positive. The functions differentiated in the theorems represent the slope φ′ on either side of the edge.
-/

open Real

namespace PoissonSEquationForAnExponential

/-- The x-derivative of the slope φ′ = 4π·nb·q·exp(x/l1) equals −4π·dnin. This is Poisson's equation for the trial profile inside the background. -/
theorem inner_potential_slope_satisfies_poisson (x nb q l1 dnin : ℝ) (hnb : 0 < nb) (hq : 0 < q) (hl1 : 0 < l1)
    (ednin : dnin = (-nb) * q * exp (x / l1) / l1) :
    deriv (fun x ↦ 4 * π * nb * q * exp (x / l1)) x = (-4) * π * dnin := by
  subst ednin
  have hder : HasDerivAt (fun x ↦ 4 * π * nb * q * exp (x / l1)) _ x :=
    ((hasDerivAt_id' _).div_const l1).exp.const_mul (4 * π * nb * q)
  rw [hder.deriv]
  ring

/-- The x-derivative of the slope φ′ = 4π·nb·q·exp(−x/l2) equals −4π·nout. This is Poisson's equation for the trial profile on the vacuum side. -/
theorem outer_potential_slope_satisfies_poisson (x nb q l2 nout : ℝ) (hnb : 0 < nb) (hq : 0 < q) (hl2 : 0 < l2)
    (enout : nout = nb * q * exp ((-x) / l2) / l2) :
    deriv (fun x ↦ 4 * π * nb * q * exp ((-x) / l2)) x = (-4) * π * nout := by
  subst enout
  have hder : HasDerivAt (fun x ↦ 4 * π * nb * q * exp ((-x) / l2)) _ x :=
    ((hasDerivAt_id' _).fun_neg.div_const l2).exp.const_mul (4 * π * nb * q)
  rw [hder.deriv]
  ring

end PoissonSEquationForAnExponential
